import Mathlib

/-!
# Two stuck elastic fins: deflection profiles for point contact and flat contact

Two identical fins, clamped to a rigid base, bend symmetrically towards each other and adhere above height L. The premises are linear elasticity, thin-plate bending with small slopes, and no load below L, so each fin's deflection there is a cubic in the height z above the base. The deflection at the contact edge is de, half the clear gap. Ds is one fin's bending stiffness E′w³/12 (plane-strain modulus E′, thickness w); energies are per unit fin length.

The point-contact deflection uw = de·(3(z/L)² − (z/L)³)/2 has zero bending moment at L and bending energy 3·Ds·de²/(2L³). Joined to a straight upper part, it leaves a kink; b is a length over which this kink is rounded off. Flat contact instead requires zero slope at L, giving the deflection uf = de·(3(z/L)² − 2(z/L)³). The general cubic has end slope th, the derivative of deflection with respect to z at L.
-/

open Real

namespace TwoStuckElasticFinsDeflectionProfiles

/-- At the contact edge z = L, the point-contact profile has deflection de, half the gap. -/
theorem point_contact_deflection_at_edge (L de : ℝ) (hL : 0 < L) (hde : 0 < de) :
    de * (3 * (L / L) ^ 2 - (L / L) ^ 3) / 2 = de := by
  field_simp
  ring

/-- The derivative of the point-contact profile with respect to z at the contact edge z = L is 3·de/(2L). -/
theorem point_contact_slope_at_edge (L de : ℝ) (hL : 0 < L) (hde : 0 < de) :
    deriv (fun z ↦ de * (3 * (z / L) ^ 2 - (z / L) ^ 3) / 2) L = 3 * de / (2 * L) := by
  have hder : HasDerivAt (fun z ↦ de * (3 * (z / L) ^ 2 - (z / L) ^ 3) / 2) _ L :=
    ((((((hasDerivAt_id' _).div_const L).fun_pow 2).const_mul 3).fun_sub (((hasDerivAt_id' _).div_const L).fun_pow 3)).const_mul de).div_const 2
  rw [hder.deriv]
  field_simp
  ring

/-- For the point-contact edge slope θ = 3·de/(2L), the expression Ds·θ²/(2b) equals 3L/(4b) times the point-contact bending energy 3·Ds·de²/(2L³). -/
theorem kink_rounding_term_as_multiple_of_point_contact_energy (L Ds de b : ℝ) (hL : 0 < L) (hDs : 0 < Ds) (hde : 0 < de) (hb : 0 < b) :
    Ds * (3 * de / (2 * L)) ^ 2 / (2 * b) = 3 * L / (4 * b) * 3 * Ds * de ^ 2 / (2 * L ^ 3) := by
  field_simp
  ring

/-- For any positive end slope th, the general cubic de·(3(z/L)² − 2(z/L)³) + th·L·((z/L)³ − (z/L)²) has deflection de at the contact edge z = L. -/
theorem general_cubic_deflection_at_edge (L de th : ℝ) (hL : 0 < L) (hde : 0 < de) (hth : 0 < th) :
    de * (3 * (L / L) ^ 2 - 2 * (L / L) ^ 3) + th * L * ((L / L) ^ 3 - (L / L) ^ 2) = de := by
  field_simp
  ring

/-- With its end slope set to 3·de/(2L), the general cubic equals the point-contact deflection uw. -/
theorem general_cubic_with_point_contact_slope_eq_point_contact_profile (z L de uw : ℝ) (hz : 0 < z) (hL : 0 < L) (hde : 0 < de)
    (euw : uw = de * (3 * (z / L) ^ 2 - (z / L) ^ 3) / 2) :
    de * (3 * (z / L) ^ 2 - 2 * (z / L) ^ 3) + 3 * de / (2 * L) * L * ((z / L) ^ 3 - (z / L) ^ 2) = uw := by
  subst euw
  field_simp
  ring

/-- For the flat-contact profile, the distance de − uf from the fin's facing wall to the midplane of the gap factors as de·(1 − z/L)²·(1 + 2z/L). -/
theorem flat_contact_distance_to_midplane_factorization (z L de uf : ℝ) (hz : 0 < z) (hL : 0 < L) (hde : 0 < de)
    (euf : uf = de * (3 * (z / L) ^ 2 - 2 * (z / L) ^ 3)) :
    de - uf = de * (1 - z / L) ^ 2 * (1 + 2 * z / L) := by
  subst euf
  ring

end TwoStuckElasticFinsDeflectionProfiles
